import Mathlib

/-!
# Satellites of an incommensurate crystal: one-loop scaling dimensions, running coupling and a field shift

An incommensurate crystal's modulation ψ is modelled by N-component φ⁴ theory (N=2; pinned crystal, N=1) in d=4−eps dimensions. Two one-loop results are assumed. The quartic coupling flows as dg/dl = eps·g−(N+8)g², where l is the logarithmic length scale. At its fixed point, (φ²)ᵏ times a traceless degree-m polynomial, of total degree n=2k+m, has dimension

Δ = n(1−eps/2) + eps·[n(n−1)+k(2k+2m+N−2)]/(N+8).

The eigenvalues d−Δ for temperature and pinning are yt and yh. Satellite m has intensity Iₘ ∝ |⟨ψᵐ⟩|² ∝ |T−Tc|^(2βₘ), with βₘ = m/2+m(m−4)·eps/20 to first order. The ratio ρ ∝ I₂/I₁² equals 1 without fluctuations. For N=2, gl is the coupling at l, starting from x times the fixed-point value eps/10. With cubic and linear terms, the pinned crystal's potential is

U = rr·φ²/2 + uu·φ⁴/4 + ww·φ³ − ff·φ,

and p1 = φ+ww/uu is the shifted field.
-/

open Real

namespace SatellitesOfAnIncommensurateCrystalOne

/-- For N = 1, m = 0 and k = n/2, the case of even powers φⁿ, the dimension formula reduces to n(1 − eps/2) + n(n − 1)·eps/6. -/
theorem one_component_even_power_dimension (eps n : ℝ) (heps : 0 < eps) (hn : 0 < n) :
    (2 * (n / 2) + 0) * (1 - eps / 2) + eps * ((2 * (n / 2) + 0) * (2 * (n / 2) + 0 - 1) + n / 2 * (2 * (n / 2) + 2 * 0 + 1 - 2)) / (1 + 8) = n * (1 - eps / 2) + n * (n - 1) * eps / 6 := by
  ring

/-- For N = 1, m = 1 and k = (n − 1)/2, the case of odd powers φⁿ, the dimension formula also reduces to n(1 − eps/2) + n(n − 1)·eps/6. -/
theorem one_component_odd_power_dimension (eps n : ℝ) (heps : 0 < eps) (hn : 0 < n) :
    (2 * ((n - 1) / 2) + 1) * (1 - eps / 2) + eps * ((2 * ((n - 1) / 2) + 1) * (2 * ((n - 1) / 2) + 1 - 1) + (n - 1) / 2 * (2 * ((n - 1) / 2) + 2 * 1 + 1 - 2)) / (1 + 8) = n * (1 - eps / 2) + n * (n - 1) * eps / 6 := by
  ring

/-- For the cubic operator (k = 1, m = 1) and any positive N, the dimension formula gives the field dimension 1 − eps/2 plus 2. -/
theorem cubic_operator_dimension_eq_field_dimension_add_two (eps N : ℝ) (heps : 0 < eps) (hN : 0 < N) :
    (2 * 1 + 1) * (1 - eps / 2) + eps * ((2 * 1 + 1) * (2 * 1 + 1 - 1) + 1 * (2 * 1 + 2 * 1 + N - 2)) / (N + 8) = 1 - eps / 2 + 2 := by
  field_simp
  ring

/-- For the scalar φ² (k = 1, m = 0), the eigenvalue yt = d − Δ equals 2 − (N + 2)·eps/(N + 8). -/
theorem thermal_eigenvalue (eps N yt : ℝ) (heps : 0 < eps) (hN : 0 < N)
    (eyt : yt = 4 - eps - ((2 * 1 + 0) * (1 - eps / 2) + eps * ((2 * 1 + 0) * (2 * 1 + 0 - 1) + 1 * (2 * 1 + 2 * 0 + N - 2)) / (N + 8))) :
    yt = 2 - (N + 2) * eps / (N + 8) := by
  subst eyt
  ring

/-- For the traceless quadratic operator (k = 0, m = 2), the eigenvalue yh = d − Δ equals 2 − 2·eps/(N + 8). -/
theorem pinning_eigenvalue (eps N yh : ℝ) (heps : 0 < eps) (hN : 0 < N)
    (eyh : yh = 4 - eps - ((2 * 0 + 2) * (1 - eps / 2) + eps * ((2 * 0 + 2) * (2 * 0 + 2 - 1) + 0 * (2 * 0 + 2 * 2 + N - 2)) / (N + 8))) :
    yh = 2 - 2 * eps / (N + 8) := by
  subst eyh
  ring

/-- For N = 2 and k = 0, the case of the operator ψᵐ of satellite m, the dimension formula reduces to m(1 − eps/2) + m(m − 1)·eps/10. -/
theorem satellite_operator_dimension (eps m : ℝ) (heps : 0 < eps) (hm : 0 < m) :
    (2 * 0 + m) * (1 - eps / 2) + eps * ((2 * 0 + m) * (2 * 0 + m - 1) + 0 * (2 * 0 + 2 * m + 2 - 2)) / (2 + 8) = m * (1 - eps / 2) + m * (m - 1) * eps / 10 := by
  ring

/-- The first-order satellite exponents satisfy β₂ − 2β₁ = eps/10. -/
theorem second_satellite_exponent_excess (eps : ℝ) (heps : 0 < eps) :
    2 / 2 + 2 * (2 - 4) * eps / 20 - 2 * (1 / 2 + 1 * (1 - 4) * eps / 20) = eps / 10 := by
  ring

/-- For positive eps, x and l, the running coupling gl = (eps/10)·x·exp(eps·l)/[1 + x(exp(eps·l) − 1)] has derivative eps·gl − 10·gl² with respect to l, so it satisfies the flow equation for N = 2. -/
theorem running_coupling_solves_flow_equation (eps l x gl : ℝ) (heps : 0 < eps) (hl : 0 < l) (hx : 0 < x)
    (hne : 1 + x * (exp (eps * l) - 1) ≠ 0)
    (egl : gl = eps / 10 * x * exp (eps * l) / (1 + x * (exp (eps * l) - 1))) :
    deriv (fun l ↦ eps / 10 * x * exp (eps * l) / (1 + x * (exp (eps * l) - 1))) l = eps * gl - 10 * gl ^ 2 := by
  subst egl
  have hder : HasDerivAt (fun l ↦ eps / 10 * x * exp (eps * l) / (1 + x * (exp (eps * l) - 1))) _ l :=
    (((hasDerivAt_id' _).const_mul eps).exp.const_mul (eps / 10 * x)).fun_div (((((hasDerivAt_id' _).const_mul eps).exp.sub_const 1).const_mul x).const_add 1) hne
  rw [hder.deriv]
  field_simp

/-- At l = 0 the expression for the running coupling equals x times the fixed-point value eps/10. -/
theorem running_coupling_initial_value (eps x : ℝ) (heps : 0 < eps) (hx : 0 < x) (hne : 1 + x * (exp (eps * 0) - 1) ≠ 0) :
    eps / 10 * x * exp (eps * 0) / (1 + x * (exp (eps * 0) - 1)) = x * eps / 10 := by
  simp
  ring

/-- For positive eps, x and l, the derivative with respect to l of (2/5)·ln[1 + x(exp(eps·l) − 1)], the model's expression for −ln ρ when the flow stops at l, equals 4·gl. -/
theorem local_exponent_eq_four_times_coupling (eps l x gl : ℝ) (heps : 0 < eps) (hl : 0 < l) (hx : 0 < x)
    (hne : 1 + x * (exp (eps * l) - 1) ≠ 0)
    (egl : gl = eps / 10 * x * exp (eps * l) / (1 + x * (exp (eps * l) - 1))) :
    deriv (fun l ↦ 2 / 5 * log (1 + x * (exp (eps * l) - 1))) l = 4 * gl := by
  subst egl
  have hder : HasDerivAt (fun l ↦ 2 / 5 * log (1 + x * (exp (eps * l) - 1))) _ l :=
    ((((((hasDerivAt_id' _).const_mul eps).exp.sub_const 1).const_mul x).const_add 1).log hne).const_mul (2 / 5)
  rw [hder.deriv]
  ring

/-- The local exponent 4·gl of the ratio ρ equals (2·eps/5)·{1 − (1 − x)/[1 + x(exp(eps·l) − 1)]}. -/
theorem local_exponent_closed_form (eps l x gl : ℝ) (heps : 0 < eps) (hl : 0 < l) (hx : 0 < x)
    (hne : 1 + x * (exp (eps * l) - 1) ≠ 0)
    (egl : gl = eps / 10 * x * exp (eps * l) / (1 + x * (exp (eps * l) - 1))) :
    4 * gl = 2 * eps / 5 * (1 - (1 - x) / (1 + x * (exp (eps * l) - 1))) := by
  subst egl
  field_simp
  ring

/-- For positive rr, uu, ww and ff, substituting φ = p1 − ww/uu gives dU/dp1 = (rr − 3·ww²/uu)·p1 + uu·p1³ − (ff + rr·ww/uu − 2·ww³/uu²). This derivative has no term in p1². -/
theorem shifted_potential_derivative_has_no_quadratic_term (p1 uu ww rr ff : ℝ) (huu : 0 < uu) (hww : 0 < ww) (hrr : 0 < rr) (hff : 0 < ff) :
    deriv (fun p1 ↦ rr * (p1 - ww / uu) ^ 2 / 2 + uu * (p1 - ww / uu) ^ 4 / 4 + ww * (p1 - ww / uu) ^ 3 - ff * (p1 - ww / uu)) p1 = (rr - 3 * ww ^ 2 / uu) * p1 + uu * p1 ^ 3 - (ff + rr * ww / uu - 2 * ww ^ 3 / uu ^ 2) := by
  have hder : HasDerivAt (fun p1 ↦ rr * (p1 - ww / uu) ^ 2 / 2 + uu * (p1 - ww / uu) ^ 4 / 4 + ww * (p1 - ww / uu) ^ 3 - ff * (p1 - ww / uu)) _ p1 :=
    (((((((hasDerivAt_id' _).sub_const (ww / uu)).fun_pow 2).const_mul rr).div_const 2).fun_add (((((hasDerivAt_id' _).sub_const (ww / uu)).fun_pow 4).const_mul uu).div_const 4)).fun_add ((((hasDerivAt_id' _).sub_const (ww / uu)).fun_pow 3).const_mul ww)).fun_sub (((hasDerivAt_id' _).sub_const (ww / uu)).const_mul ff)
  rw [hder.deriv]
  grind

end SatellitesOfAnIncommensurateCrystalOne
